import Mathlib

/-!
# Density of nitrogen atoms in a deep cylindrical hole with wall loss

Nitrogen atoms enter a long, narrow cylindrical hole and fly from wall to wall without colliding with each other. Each wall collision removes an atom with the same small probability s; survivors leave by the cosine law. The wall temperature is uniform, the floor returns every atom, and the state is steady. Diffusion along the axis, balanced against wall loss, leads to the density profile n0 · cosh((L − z)·√(3s)/d) / cosh(L·√(3s)/d).

Here d is the diameter of the hole, L its depth, z the distance from the mouth, and n0 the number density just inside the mouth. The decay length is d/√(3s), and the Thiele modulus is L·√(3s)/d. The symbol prof is the number density at depth z, and filled is the integral of the number density over z from 0 to L.
-/

open Real

namespace DensityOfNitrogenAtomsInA

/-- At the mouth, z = 0, the density profile takes the value n0. -/
theorem density_profile_at_mouth (d s L n0 : ℝ) (hd : 0 < d) (hs : 0 < s) (hL : 0 < L) (hn0 : 0 < n0) :
    n0 * cosh ((L - 0) * √(3 * s) / d) / cosh (L * √(3 * s) / d) = n0 := by
  field_simp
  ring

/-- The derivative of the density profile with respect to depth is zero at the floor, z = L. -/
theorem density_slope_zero_at_floor (d s L n0 : ℝ) (hd : 0 < d) (hs : 0 < s) (hL : 0 < L) (hn0 : 0 < n0) :
    deriv (fun z ↦ n0 * cosh ((L - z) * √(3 * s) / d) / cosh (L * √(3 * s) / d)) L = 0 := by
  have hder : HasDerivAt (fun z ↦ n0 * cosh ((L - z) * √(3 * s) / d) / cosh (L * √(3 * s) / d)) _ L :=
    (((((hasDerivAt_id' _).const_sub L).mul_const (√(3 * s))).div_const d).cosh.const_mul n0).div_const (cosh (L * √(3 * s) / d))
  rw [hder.deriv]
  norm_num

/-- The function −n0 · (d/√(3s)) · sinh((L − z)·√(3s)/d) / cosh(L·√(3s)/d) has the density profile as its derivative with respect to depth. -/
theorem antiderivative_of_density_profile (d s L z n0 prof : ℝ) (hd : 0 < d) (hs : 0 < s) (hL : 0 < L) (hz : 0 < z) (hn0 : 0 < n0)
    (eprof : prof = n0 * cosh ((L - z) * √(3 * s) / d) / cosh (L * √(3 * s) / d)) :
    deriv (fun z ↦ (-n0) * d / √(3 * s) * sinh ((L - z) * √(3 * s) / d) / cosh (L * √(3 * s) / d)) z = prof := by
  subst eprof
  have hder : HasDerivAt (fun z ↦ (-n0) * d / √(3 * s) * sinh ((L - z) * √(3 * s) / d) / cosh (L * √(3 * s) / d)) _ z :=
    (((((hasDerivAt_id' _).const_sub L).mul_const (√(3 * s))).div_const d).sinh.const_mul ((-n0) * d / √(3 * s))).div_const (cosh (L * √(3 * s) / d))
  rw [hder.deriv]
  field_simp

/-- The mean density over the depth, computed from the values of the antiderivative at floor and mouth, is n0 · tanh(φ)/φ, where φ = L·√(3s)/d is the Thiele modulus. -/
theorem mean_density_from_thiele_modulus (d s L n0 filled : ℝ) (hd : 0 < d) (hs : 0 < s) (hL : 0 < L) (hn0 : 0 < n0)
    (efilled : filled = (-n0) * d / √(3 * s) * sinh ((L - L) * √(3 * s) / d) / cosh (L * √(3 * s) / d) - (-n0) * d / √(3 * s) * sinh ((L - 0) * √(3 * s) / d) / cosh (L * √(3 * s) / d)) :
    filled / L = n0 * tanh (L * √(3 * s) / d) / (L * √(3 * s) / d) := by
  subst efilled
  simp only [Real.sinh_eq, Real.cosh_eq, Real.tanh_eq_sinh_div_cosh]
  field_simp
  ring

end DensityOfNitrogenAtomsInA
